import Mathlib

/-!
# Sensitivity of a steady radical density to the wall loss probability

Radicals of steady density n and mean speed v are produced uniformly at rate G per volume, pumped at rate k_p·n, and lost with probability s per wall collision. The assumed closure gives incident flux nv/4 + Γ/2 for net wall flux Γ. The wall-loss rate constant is k_w = k₀w, with k₀ = v/(4L), L = volume/(wall area), and wall factor w (also ws) = s/(1 − s/2). For uniform density, n = G/(k_p + k_w). Here p = k_p/k₀ is the pumping parameter, f = k_w/(k_p + k_w) the wall's share of the loss, and sg the sensitivity σ = −d(ln n)/d(ln s).

With constant diffusion coefficient D between walls at x = ±L, y = x/L, z = L√(k_p/D), r = k_p/k_w, and q = r⁻¹(z coth z − 1) is the Damköhler number. The mean density's sensitivity is then σ_D = σ/((1+q)(1+(1−f)q)).
-/

open Real

namespace SensitivityOfASteadyRadicalDensity

/-- With ws = s/(1 − s/2), the net wall flux ws/4 equals s times the incident flux 1/4 + ws/8, both in units of nv. -/
theorem wall_factor_satisfies_flux_balance (s ws : ℝ) (hs : 0 < s) (hne : 1 - s / 2 ≠ 0) (ews : ws = s / (1 - s / 2)) :
    ws / 4 = s * (1 / 4 + ws / 4 / 2) := by
  subst ews
  grind

/-- The logarithmic derivative of the wall factor with respect to the loss probability, (s/ws)·d(ws)/ds, equals 1/(1 − s/2). -/
theorem wall_factor_logarithmic_derivative (s ws : ℝ) (hs : 0 < s) (hne : 1 - s / 2 ≠ 0) (hne1 : ws ≠ 0)
    (ews : ws = s / (1 - s / 2)) :
    s * deriv (fun s ↦ s / (1 - s / 2)) s / ws = 1 / (1 - s / 2) := by
  subst ews
  have hder : HasDerivAt (fun s ↦ s / (1 - s / 2)) _ s :=
    (hasDerivAt_id' _).fun_div (((hasDerivAt_id' _).div_const 2).const_sub 1) hne
  rw [hder.deriv]
  field_simp
  ring

/-- The factor 1/(1 − s/2) equals 1 + ws/2. -/
theorem logarithmic_derivative_in_terms_of_wall_factor (s ws : ℝ) (hs : 0 < s) (hne : 1 - s / 2 ≠ 0) (ews : ws = s / (1 - s / 2)) :
    1 / (1 - s / 2) = 1 + ws / 2 := by
  subst ews
  grind

/-- The sensitivity written in the loss probability, s/((1 − s/2)(s + p(1 − s/2))), equals its form in the wall factor, ws(1 + ws/2)/(ws + p). -/
theorem sensitivity_forms_agree (s p sg ws : ℝ) (hs : 0 < s) (hp : 0 < p) (hne : (1 - s / 2) * (s + p * (1 - s / 2)) ≠ 0)
    (hne1 : 1 - s / 2 ≠ 0) (hne2 : ws + p ≠ 0)
    (esg : sg = s / ((1 - s / 2) * (s + p * (1 - s / 2)))) (ews : ws = s / (1 - s / 2)) :
    ws * (1 + ws / 2) / (ws + p) = sg := by
  subst ews esg
  grind

/-- The loss probability is recovered from the wall factor as s = ws/(1 + ws/2). -/
theorem loss_probability_from_wall_factor (s ws : ℝ) (hs : 0 < s) (hne : 1 - s / 2 ≠ 0) (hne1 : 1 + ws / 2 ≠ 0)
    (ews : ws = s / (1 - s / 2)) :
    ws / (1 + ws / 2) = s := by
  subst ews
  grind

/-- At s = p/(1 + p/2), the crossover where wall loss equals pumping loss, the expression for the sensitivity takes the value 1/2 + p/4. -/
theorem sensitivity_at_equal_wall_and_pump_loss (p : ℝ) (hp : 0 < p)
    (hne : (1 - p / (1 + p / 2) / 2) * (p / (1 + p / 2) + p * (1 - p / (1 + p / 2) / 2)) ≠ 0) :
    p / (1 + p / 2) / ((1 - p / (1 + p / 2) / 2) * (p / (1 + p / 2) + p * (1 - p / (1 + p / 2) / 2))) = 1 / 2 + p / 4 := by
  field_simp
  ring

/-- For a fully absorbing wall, s = 1, the sensitivity equals 4/(2 + p). -/
theorem sensitivity_at_fully_absorbing_wall (p : ℝ) (hp : 0 < p) (hne : (1 - 1 / 2) * (1 + p * (1 - 1 / 2)) ≠ 0) :
    1 / ((1 - 1 / 2) * (1 + p * (1 - 1 / 2))) = 4 / (2 + p) := by
  field_simp
  ring

/-- At fixed wall factor w, the derivative of the sensitivity w(1 + w/2)/(w + p) with respect to p at p = 0 is −(1 + w/2)/w. -/
theorem sensitivity_slope_at_zero_pumping (w : ℝ) (hw : 0 < w) (hne : w + 0 ≠ 0) :
    deriv (fun p ↦ w * (1 + w / 2) / (w + p)) 0 = (-(1 + w / 2)) / w := by
  have hder : HasDerivAt (fun p ↦ w * (1 + w / 2) / (w + p)) _ 0 :=
    (hasDerivAt_const _ (w * (1 + w / 2))).fun_div ((hasDerivAt_id' _).const_add w) (by positivity)
  rw [hder.deriv]
  field_simp
  ring

/-- The density profile N(y) = 1 − cosh(zy)/(cosh z + r·sinh z/z), in units of G/k_p, satisfies −(r/z²)·dN/dy = N at y = 1. This is the dimensionless condition that the diffusive flux at the wall equals the wall loss. -/
theorem diffusion_profile_satisfies_wall_condition (z r : ℝ) (hz : 0 < z) (hr : 0 < r) :
    (-r) * deriv (fun y ↦ 1 - cosh (z * y) / (cosh z + r * sinh z / z)) 1 / z ^ 2 = 1 - cosh (z * 1) / (cosh z + r * sinh z / z) := by
  have hder : HasDerivAt (fun y ↦ 1 - cosh (z * y) / (cosh z + r * sinh z / z)) _ 1 :=
    (((hasDerivAt_id' _).const_mul z).cosh.div_const (cosh z + r * sinh z / z)).const_sub 1
  rw [hder.deriv]
  field_simp
  ring

/-- At fixed f, the derivative of the ratio σ_D/σ = 1/((1 + q)(1 + (1 − f)q)) with respect to the Damköhler number q at q = 0 is −(2 − f). -/
theorem sensitivity_ratio_slope_at_zero_damkohler_number (f : ℝ) (hf : 0 < f) (hne : (1 + 0) * (1 + (1 - f) * 0) ≠ 0) :
    deriv (fun q ↦ 1 / ((1 + q) * (1 + (1 - f) * q))) 0 = -(2 - f) := by
  have hder : HasDerivAt (fun q ↦ 1 / ((1 + q) * (1 + (1 - f) * q))) _ 0 :=
    (hasDerivAt_const _ 1).fun_div (((hasDerivAt_id' _).const_add 1).fun_mul (((hasDerivAt_id' _).const_mul (1 - f)).const_add 1)) (by positivity)
  rw [hder.deriv]
  ring

end SensitivityOfASteadyRadicalDensity
